import Mathlib

/-!
# Resistance drift of a transistor drift layer due to trapped charge

Electrons trapped in the dielectric above an n-type drift layer raise the layer's resistance. Their image charge is taken to lie entirely in the layer, so each trapped electron removes one mobile electron; a trapped hole adds one. The mobility is uniform and unchanged by trapping, and the drain voltage is small and fixed.

The layer has length L, width w, electron mobility u and fresh mobile sheet density n0; qs is the elementary charge. The density of uniformly trapped electrons per unit area is nt. The trapped density averaged over the layer, divided by n0, is p. For non-uniform trapping, v is the local trapped-electron density and m its mean over the length; s is the fraction of the length covered by a patch holding all trapped electrons. The fresh layer resistance is r0, its rise dr, and the unchanged resistance of the rest of the transistor rr.
-/

open Real

namespace ResistanceDriftOfATransistorDrift

/-- The relative resistance rise p/(1 − p) for uniform electron trapping equals the linear estimate p plus the remainder p²/(1 − p). -/
theorem relative_drift_eq_linear_estimate_add_remainder (p : ℝ) (hp : 0 < p) (hne : 1 - p ≠ 0) :
    p / (1 - p) = p + p ^ 2 / (1 - p) := by
  field_simp
  ring

/-- The derivative of the layer resistance with respect to the trapped-electron density nt is the fresh resistance times n0/(n0 − nt)². -/
theorem deriv_resistance_wrt_trapped_density (L w u qs n0 nt : ℝ) (hL : 0 < L) (hw : 0 < w) (hu : 0 < u) (hqs : 0 < qs) (hn0 : 0 < n0)
    (hnt : 0 < nt) (hne : qs * u * w * (n0 - nt) ≠ 0) (hne1 : (n0 - nt) ^ 2 ≠ 0) :
    deriv (fun nt ↦ L / (qs * u * w * (n0 - nt))) nt = L / (qs * u * w * n0) * n0 / (n0 - nt) ^ 2 := by
  have hder : HasDerivAt (fun nt ↦ L / (qs * u * w * (n0 - nt))) _ nt :=
    (hasDerivAt_const _ L).fun_div (((hasDerivAt_id' _).const_sub n0).const_mul (qs * u * w)) hne
  rw [hder.deriv]
  field_simp
  ring

/-- For equal densities of uniformly trapped electrons or holes, the relative resistance rise due to electrons minus the relative fall due to holes is 2p²/(1 − p²). -/
theorem electron_rise_sub_hole_fall (p : ℝ) (hp : 0 < p) (hne : 1 - p ≠ 0) (hne1 : 1 - p ^ 2 ≠ 0) :
    p / (1 - p) - p / (1 + p) = 2 * p ^ 2 / (1 - p ^ 2) := by
  field_simp
  ring

/-- The reciprocal of the local mobile density n0 − v equals its value at the mean trapped density m, plus a term linear in the deviation v − m and a remainder containing the square of that deviation. -/
theorem inverse_mobile_density_expansion_about_mean (n0 v m : ℝ) (hn0 : 0 < n0) (hv : 0 < v) (hm : 0 < m) (hne : n0 - v ≠ 0)
    (hne1 : n0 - m ≠ 0) (hne2 : (n0 - m) ^ 2 ≠ 0) (hne3 : (n0 - v) * (n0 - m) ^ 2 ≠ 0) :
    1 / (n0 - v) = 1 / (n0 - m) + (v - m) / (n0 - m) ^ 2 + (v - m) ^ 2 / ((n0 - v) * (n0 - m) ^ 2) := by
  field_simp
  ring

/-- With the number of trapped electrons held fixed, the derivative of the relative resistance rise sp/(s − p) with respect to the patch's length fraction s is −p²/(s − p)². -/
theorem deriv_patch_drift_wrt_length_fraction (p s : ℝ) (hp : 0 < p) (hs : 0 < s) (hne : s - p ≠ 0) (hne1 : (s - p) ^ 2 ≠ 0) :
    deriv (fun s ↦ s * p / (s - p)) s = (-p ^ 2) / (s - p) ^ 2 := by
  have hder : HasDerivAt (fun s ↦ s * p / (s - p)) _ s :=
    ((hasDerivAt_id' _).mul_const p).fun_div ((hasDerivAt_id' _).sub_const p) hne
  rw [hder.deriv]
  ring

/-- The relative change of the drain current at fixed small drain voltage is minus the resistance rise divided by the on-resistance after trapping. -/
theorem relative_current_change_of_resistance_rise (r0 rr dr : ℝ) (hr0 : 0 < r0) (hrr : 0 < rr) (hdr : 0 < dr) :
    (rr + r0) / (rr + r0 + dr) - 1 = (-dr) / (rr + r0 + dr) := by
  field_simp
  ring

end ResistanceDriftOfATransistorDrift
